import Mathlib

/-!
# Back-tunnelling and error estimate in a two-electron quantum-dot pump

A quantum dot in a tunable-barrier pump holds exactly two electrons when its isolation stage begins. Electrons tunnel back to the source one at a time and none return. Exactly one should remain at the end. The tunnelling rates share one time profile, and s is the integral of this profile from the start of the stage, divided by its integral over the whole stage. X1 and X2 are the tunnelling rates for the changes from one electron to none and from two to one, each integrated over the whole stage. p1s is the probability that the dot holds one electron at s, and exp(−X2·s) is the probability that it still holds two. The separation of the rates is d = ln(X2/X1). The total error is estimated as X1 + exp(−X2), and the working point is X2 = d, where X1 = d·exp(−d).
-/

open Real

namespace BackTunnellingAndErrorEstimateIn

/-- The closed form for the one-electron probability p1s satisfies its rate equation for distinct X1 and X2. Its derivative with respect to s is the loss term −X1·p1s plus the gain X2·exp(−X2·s) from the two-electron state. -/
theorem one_electron_probability_satisfies_rate_equation (s X1 X2 p1s : ℝ) (hs : 0 < s) (hX1 : 0 < X1) (hX2 : 0 < X2) (hne : X2 - X1 ≠ 0)
    (ep1s : p1s = X2 / (X2 - X1) * (exp ((-X1) * s) - exp ((-X2) * s))) :
    deriv (fun s ↦ X2 / (X2 - X1) * (exp ((-X1) * s) - exp ((-X2) * s))) s = (-X1) * p1s + X2 * exp ((-X2) * s) := by
  subst ep1s
  have hder : HasDerivAt (fun s ↦ X2 / (X2 - X1) * (exp ((-X1) * s) - exp ((-X2) * s))) _ s :=
    (((hasDerivAt_id' _).const_mul (-X1)).exp.fun_sub ((hasDerivAt_id' _).const_mul (-X2)).exp).const_mul (X2 / (X2 - X1))
  rw [hder.deriv]
  field_simp
  ring

/-- At the working point, the error terms d·exp(−d) for losing the last electron and exp(−d) for keeping the second add up to (1 + d)·exp(−d). -/
theorem error_estimate_at_working_point (d : ℝ) (hd : 0 < d) :
    d * exp (-d) + exp (-d) = (1 + d) * exp (-d) := by
  ring

end BackTunnellingAndErrorEstimateIn
